import Mathlib

/-!
# Saturation current and transconductance of a MESFET

An n-type MESFET channel of thickness a, width Z and length L, with uniform ionized doping N, lies on an insulating base. Mobility μ is constant, gate depletion abrupt, the channel gradual, and the current constant beyond pinch-off. With q the elementary charge and ε the channel's permittivity, the scales are Vₚ = qNa²/(2ε) for voltage and G₀ = qNμaZ/L for conductance. The symbol u is (V_bi − V_G)/Vₚ, with V_bi the built-in voltage and V_G the gate voltage relative to the channel's source end; physically 0 < u < 1. The symbol r is √u, the depleted fraction of the thickness at the source. In units of G₀Vₚ, the saturation current is (1 − 3u + 2u√u)/3.
-/

open Real

namespace SaturationCurrentAndTransconductanceOfA

/-- Minus the derivative of the saturation current (in units of G₀Vₚ) with respect to u is 1 − √u. This is the transconductance in units of G₀. -/
theorem neg_deriv_saturation_current (u : ℝ) (hu : 0 < u) :
    -deriv (fun u ↦ (1 - 3 * u + 2 * (√u) ^ 3) / 3) u = 1 - √u := by
  have hder : HasDerivAt (fun u ↦ (1 - 3 * u + 2 * (√u) ^ 3) / 3) _ u :=
    ((((hasDerivAt_id' _).const_mul 3).const_sub 1).fun_add ((((hasDerivAt_id' _).sqrt (by positivity)).fun_pow 3).const_mul 2)).div_const 3
  rw [hder.deriv]
  field_simp
  ring

/-- The saturation current exceeds its near-cutoff approximation (1 − r²)²/4 by (1 − r)³(1 + 3r)/12, all in units of G₀Vₚ. -/
theorem saturation_current_sub_cutoff_approx (r : ℝ) (hr : 0 < r) :
    (1 - 3 * r ^ 2 + 2 * r ^ 3) / 3 - (1 - r ^ 2) ^ 2 / 4 = (1 - r) ^ 3 * (1 + 3 * r) / 12 := by
  ring

/-- At the drain voltage (1 − r)(1 + 2r)/3, in units of Vₚ, the straight line through the origin with the initial drain conductance 1 − r, in units of G₀, reaches the saturation current. -/
theorem initial_tangent_meets_saturation_current (r : ℝ) (hr : 0 < r) :
    (1 - r) * (1 - r) * (1 + 2 * r) / 3 = (1 - 3 * r ^ 2 + 2 * r ^ 3) / 3 := by
  ring

end SaturationCurrentAndTransconductanceOfA
